import Mathlib

/-!
# Self-levelling of oxide thickness steps with a constant or thickness-dependent interface rate coefficient

A planar oxide of thickness y grows on silicon. Oxidant diffuses quasi-steadily (constant diffusivity dd) from fixed concentration cs just inside the surface to the interface, where its concentration is ci and it is consumed at flux kk·ci; unit oxide volume takes up nn molecules. The parabolic rate constant is b = 2·dd·cs/nn. The rate coefficient kk is either a constant k∞ or k∞[1 + et·exp(−y/lam)], with enhancement strength et and decay length lam; a = 2·dd/k∞. The growth rate is b/W(y), with W(y) = 2y + 2·dd/kk.

From initial thickness y0, time ts gives thickness Xs at constant kk. The surviving fraction of a small thickness step between regions oxidised together is the derivative of final with respect to initial thickness at fixed time. It equals W(y0)/W(z) for final thickness z, written Sz at constant kk. The levelled fraction is one minus the surviving fraction.
-/

open Real

namespace SelfLevellingOfOxideThicknessSteps

/-- At the interface concentration ci = dd·cs/(dd + kk·y), the diffusion flux through the oxide equals the reaction flux at the interface. -/
theorem diffusion_flux_eq_reaction_flux (y dd kk cs ci : ℝ) (hy : 0 < y) (hdd : 0 < dd) (hkk : 0 < kk) (hcs : 0 < cs)
    (eci : ci = dd * cs / (dd + kk * y)) :
    dd * (cs - ci) / y = kk * ci := by
  subst eci
  field_simp
  ring

/-- At ci = dd·cs/(dd + kk·y), the reaction flux equals the surface concentration divided by the sum of the diffusion resistance y/dd and the reaction resistance 1/kk. -/
theorem flux_eq_concentration_div_series_resistance (y dd kk cs ci : ℝ) (hy : 0 < y) (hdd : 0 < dd) (hkk : 0 < kk) (hcs : 0 < cs)
    (eci : ci = dd * cs / (dd + kk * y)) :
    kk * ci = cs / (y / dd + 1 / kk) := by
  subst eci
  field_simp
  ring

/-- At ci = dd·cs/(dd + kk·y), the growth rate kk·ci/nn equals the parabolic rate constant 2·dd·cs/nn divided by 2y + 2·dd/kk. -/
theorem growth_rate_linear_parabolic_form (y dd kk cs nn ci : ℝ) (hy : 0 < y) (hdd : 0 < dd) (hkk : 0 < kk) (hcs : 0 < cs)
    (hnn : 0 < nn) (eci : ci = dd * cs / (dd + kk * y)) :
    kk * ci / nn = 2 * dd * cs / nn / (2 * y + 2 * dd / kk) := by
  subst eci
  field_simp
  ring

/-- The thickness Xs = (√((2·y0 + a)² + 4·b·ts) − a)/2 satisfies the linear-parabolic growth law: its derivative with respect to the time ts is b/(2·Xs + a). -/
theorem constant_coefficient_thickness_satisfies_growth_law (y0 a b ts Xs : ℝ) (hy0 : 0 < y0) (ha : 0 < a) (hb : 0 < b) (hts : 0 < ts)
    (hne : 2 * Xs + a ≠ 0) (eXs : Xs = (√((2 * y0 + a) ^ 2 + 4 * b * ts) - a) / 2) :
    deriv (fun ts ↦ (√((2 * y0 + a) ^ 2 + 4 * b * ts) - a) / 2) ts = b / (2 * Xs + a) := by
  subst eXs
  have hder : HasDerivAt (fun ts ↦ (√((2 * y0 + a) ^ 2 + 4 * b * ts) - a) / 2) _ ts :=
    (((((hasDerivAt_id' _).const_mul (4 * b)).const_add ((2 * y0 + a) ^ 2)).sqrt (by positivity)).sub_const a).div_const 2
  rw [hder.deriv]
  ring

/-- For a constant rate coefficient, the derivative of the final thickness Xs with respect to the initial thickness y0 at fixed time is (2·y0 + a)/(2·Xs + a). -/
theorem surviving_fraction_at_constant_coefficient (y0 a b ts Xs : ℝ) (hy0 : 0 < y0) (ha : 0 < a) (hb : 0 < b) (hts : 0 < ts)
    (hne : 2 * Xs + a ≠ 0) (eXs : Xs = (√((2 * y0 + a) ^ 2 + 4 * b * ts) - a) / 2) :
    deriv (fun y0 ↦ (√((2 * y0 + a) ^ 2 + 4 * b * ts) - a) / 2) y0 = (2 * y0 + a) / (2 * Xs + a) := by
  subst eXs
  have hder : HasDerivAt (fun y0 ↦ (√((2 * y0 + a) ^ 2 + 4 * b * ts) - a) / 2) _ y0 :=
    (((((((hasDerivAt_id' _).const_mul 2).add_const a).fun_pow 2).add_const (4 * b * ts)).sqrt (by positivity)).sub_const a).div_const 2
  rw [hder.deriv]
  ring

/-- With the final thickness z held fixed, the derivative of the surviving fraction W(y0)/W(z) with respect to the enhancement strength et, at et = 0, is −Sz·a·[exp(−y0/lam)/(2·y0 + a) − exp(−z/lam)/(2z + a)]. -/
theorem surviving_fraction_deriv_enhancement_at_fixed_final_thickness (y0 z a lam Sz : ℝ) (hy0 : 0 < y0) (hz : 0 < z) (ha : 0 < a) (hlam : 0 < lam)
    (hne : 2 * z + a / (1 + 0 * exp ((-z) / lam)) ≠ 0) (hne1 : 1 + 0 * exp ((-y0) / lam) ≠ 0)
    (hne2 : 1 + 0 * exp ((-z) / lam) ≠ 0) (eSz : Sz = (2 * y0 + a) / (2 * z + a)) :
    deriv (fun et ↦ (2 * y0 + a / (1 + et * exp ((-y0) / lam))) / (2 * z + a / (1 + et * exp ((-z) / lam)))) 0 = (-Sz) * a * (exp ((-y0) / lam) / (2 * y0 + a) - exp ((-z) / lam) / (2 * z + a)) := by
  subst eSz
  have hder : HasDerivAt (fun et ↦ (2 * y0 + a / (1 + et * exp ((-y0) / lam))) / (2 * z + a / (1 + et * exp ((-z) / lam)))) _ 0 :=
    (((hasDerivAt_const _ a).fun_div (((hasDerivAt_id' _).mul_const (exp ((-y0) / lam))).const_add 1) (by positivity)).const_add (2 * y0)).fun_div (((hasDerivAt_const _ a).fun_div (((hasDerivAt_id' _).mul_const (exp ((-z) / lam))).const_add 1) (by positivity)).const_add (2 * z)) (by positivity)
  rw [hder.deriv]
  field_simp
  ring

/-- The factor W(y0)/(2·y0 + a), by which the enhancement multiplies the surviving fraction in the parabolic regime, has derivative −a·exp(−y0/lam)/(2·y0 + a) with respect to et at et = 0. -/
theorem parabolic_prefactor_ratio_deriv_enhancement (y0 a lam : ℝ) (hy0 : 0 < y0) (ha : 0 < a) (hlam : 0 < lam)
    (hne : 1 + 0 * exp ((-y0) / lam) ≠ 0) :
    deriv (fun et ↦ (2 * y0 + a / (1 + et * exp ((-y0) / lam))) / (2 * y0 + a)) 0 = (-a) * exp ((-y0) / lam) / (2 * y0 + a) := by
  have hder : HasDerivAt (fun et ↦ (2 * y0 + a / (1 + et * exp ((-y0) / lam))) / (2 * y0 + a)) _ 0 :=
    (((hasDerivAt_const _ a).fun_div (((hasDerivAt_id' _).mul_const (exp ((-y0) / lam))).const_add 1) (by positivity)).const_add (2 * y0)).div_const (2 * y0 + a)
  rw [hder.deriv]
  ring

/-- For a constant rate coefficient, the levelled fraction 1 − (2·y0 + a)/(2z + a) has derivative 2/(2·y0 + a) with respect to the final thickness z at z = y0. -/
theorem levelled_fraction_initial_slope_at_constant_coefficient (y0 a : ℝ) (hy0 : 0 < y0) (ha : 0 < a) :
    deriv (fun z ↦ 1 - (2 * y0 + a) / (2 * z + a)) y0 = 2 / (2 * y0 + a) := by
  have hder : HasDerivAt (fun z ↦ 1 - (2 * y0 + a) / (2 * z + a)) _ y0 :=
    ((hasDerivAt_const _ (2 * y0 + a)).fun_div (((hasDerivAt_id' _).const_mul 2).add_const a) (by positivity)).const_sub 1
  rw [hder.deriv]
  field_simp
  ring

end SelfLevellingOfOxideThicknessSteps
